import Mathlib

/-!
# Current balance of a grounded-gate NMOS clamp in the on state

In a grounded-gate NMOS clamp, drain, body and source act as collector, base and emitter of a lateral npn transistor. The emitter is on at a fixed base-emitter voltage V_on, and the body is connected to ground through a constant resistance R_sub. All currents are divided by the shunt current V_on/R_sub, which is also the drain current at which the transistor turns on. In this unit, j is the drain current, icj the electron current that the source injects and that reaches the drain junction, and w the thermal generation current of that junction before multiplication. The junction multiplies both icj and w by the avalanche factor mj. The constant b is the current gain β, so the injected current costs a base current icj/b.
-/

open Real

namespace CurrentBalanceOfAGroundedGate

/-- If the injected current is b(j − 1)/(1 + b) and the multiplication factor is j/(icj + w), the hole current from the drain junction into the body equals the base current plus the shunt current through the body resistance. -/
theorem hole_current_eq_base_add_shunt_current (j b w icj mj : ℝ) (hj : 0 < j) (hb : 0 < b) (hw : 0 < w) (hne : icj + w ≠ 0)
    (eicj : icj = b * (j - 1) / (1 + b)) (emj : mj = j / (icj + w)) :
    (mj - 1) * icj + mj * w = icj / b + 1 := by
  subst emj eicj
  grind

/-- For the same injected current and multiplication factor, 1 − 1/mj is the sum of the constant 1/(1 + b) and the term (b/(1 + b) − w)/j, which is inversely proportional to the drain current. -/
theorem one_sub_inv_multiplication_eq_const_add_inv_current (j b w icj mj : ℝ) (hj : 0 < j) (hb : 0 < b) (hw : 0 < w) (hne : icj + w ≠ 0)
    (hne1 : mj ≠ 0) (eicj : icj = b * (j - 1) / (1 + b)) (emj : mj = j / (icj + w)) :
    1 - 1 / mj = 1 / (1 + b) + (b / (1 + b) - w) / j := by
  subst emj eicj
  field_simp
  ring

end CurrentBalanceOfAGroundedGate
